import Mathlib

/-!
# Contact density and the Hiller–Sucher–Feinberg correction for a 1s trial function

A spin-up electron is bound to a clamped point nucleus of charge q > 0, in atomic units. Its normalised trial wavefunction is Ψ ∝ exp(−k·r), with exponent k > 0 and distance r from the nucleus; Ψ is an eigenfunction at k = q. The reduced radial function is ut = √(4π)·r·Ψ = 2·(√k)³·r·exp(−k·r).

The spin density at the nucleus, or contact density, is ρ = k³/π. The Hiller–Sucher–Feinberg (HSF) expression for it, here ⟨∂V/∂r⟩/(2π) with V = −q/r, gives ρ_HSF = q·k²/π. The two agree for an eigenfunction; for the trial function they differ by the correction Δ = ρ − ρ_HSF = k²·(k − q)/π. These closed forms are taken as given, and the theorems compute derivatives with respect to the exponent k.
-/

open Real

namespace ContactDensityAndTheHillerSucher

/-- At fixed r, the derivative of the reduced 1s radial function ut with respect to the exponent k is (3/(2k) − r)·ut. -/
theorem radial_function_deriv_wrt_exponent (r k ut : ℝ) (hr : 0 < r) (hk : 0 < k) (eut : ut = 2 * (√k) ^ 3 * r * exp ((-k) * r)) :
    deriv (fun k ↦ 2 * (√k) ^ 3 * r * exp ((-k) * r)) k = (3 / (2 * k) - r) * ut := by
  subst eut
  have hder : HasDerivAt (fun k ↦ 2 * (√k) ^ 3 * r * exp ((-k) * r)) _ k :=
    (((((hasDerivAt_id' _).sqrt (by positivity)).fun_pow 3).const_mul 2).mul_const r).fun_mul ((hasDerivAt_id' _).fun_neg.mul_const r).exp
  rw [hder.deriv]
  grind

/-- The correction Δ = k²(k − q)/π, as a function of the exponent k, has slope q²/π at k = q. -/
theorem hsf_correction_slope_at_exact_exponent (q : ℝ) (hq : 0 < q) :
    deriv (fun k ↦ k ^ 2 * (k - q) / π) q = q ^ 2 / π := by
  have hder : HasDerivAt (fun k ↦ k ^ 2 * (k - q) / π) _ q :=
    (((hasDerivAt_id' _).fun_pow 2).fun_mul ((hasDerivAt_id' _).sub_const q)).div_const π
  rw [hder.deriv]
  ring

/-- The contact density ρ = k³/π, as a function of the exponent k, has slope 3q²/π at k = q. -/
theorem contact_density_slope_at_exact_exponent (q : ℝ) (hq : 0 < q) :
    deriv (fun k ↦ k ^ 3 / π) q = 3 * q ^ 2 / π := by
  have hder : HasDerivAt (fun k ↦ k ^ 3 / π) _ q :=
    ((hasDerivAt_id' _).fun_pow 3).div_const π
  rw [hder.deriv]
  ring

/-- The HSF density ρ_HSF = q·k²/π, as a function of the exponent k at fixed nuclear charge q, has slope 2q²/π at k = q. -/
theorem hsf_density_slope_at_exact_exponent (q : ℝ) (hq : 0 < q) :
    deriv (fun k ↦ q * k ^ 2 / π) q = 2 * q ^ 2 / π := by
  have hder : HasDerivAt (fun k ↦ q * k ^ 2 / π) _ q :=
    (((hasDerivAt_id' _).fun_pow 2).const_mul q).div_const π
  rw [hder.deriv]
  ring

end ContactDensityAndTheHillerSucher
